import Mathlib

/-!
# Rejection of a heavy trace impurity in a rectifying column

A steady rectifying column with equilibrium stages, a total condenser and constant flows separates a volatile product from one heavy impurity. av is the constant volatility ratio, product over impurity (physically above 1). Rv is the reflux ratio, reflux over distillate flow, and rv = Rv/(Rv + 1) is the liquid-to-vapour flow ratio. yv is the impurity mole fraction of vapour leaving a stage or, in the finite-concentration threshold, entering the column; xv is that of the distillate. The rejection factor is the entering vapour's impurity fraction divided by the distillate's; its required value is 1 + Sv. In the trace limit the liquid's impurity fraction is av·yv, and the absorption factor is A = av·rv. For A < 1, added stages raise the rejection toward the ceiling (1 − rv)/(1 − A); A = 1 defines the threshold reflux ratio 1/(av − 1).
-/

open Real

namespace RejectionOfAHeavyTraceImpurity

/-- For the liquid impurity fraction x = av·yv/(1 + (av − 1)·yv), the volatility ratio ((1 − yv)/(1 − x))/(yv/x) equals av. -/
theorem equilibrium_line_gives_volatility_ratio (av yv : ℝ) (hav : 0 < av) (hyv : 0 < yv)
    (hne : yv / (av * yv / (1 + (av - 1) * yv)) ≠ 0)
    (hne1 : 1 - av * yv / (1 + (av - 1) * yv) ≠ 0) (hne2 : 1 + (av - 1) * yv ≠ 0)
    (hne3 : av * yv / (1 + (av - 1) * yv) ≠ 0) :
    (1 - yv) / (1 - av * yv / (1 + (av - 1) * yv)) / (yv / (av * yv / (1 + (av - 1) * yv))) = av := by
  grind

/-- The derivative of the equilibrium liquid fraction av·yv/(1 + (av − 1)·yv) with respect to the vapour fraction yv equals av at yv = 0. -/
theorem equilibrium_line_slope_at_zero_impurity (av : ℝ) (hav : 0 < av) (hne : 1 + (av - 1) * 0 ≠ 0) :
    deriv (fun yv ↦ av * yv / (1 + (av - 1) * yv)) 0 = av := by
  have hder : HasDerivAt (fun yv ↦ av * yv / (1 + (av - 1) * yv)) _ 0 :=
    ((hasDerivAt_id' _).const_mul av).fun_div (((hasDerivAt_id' _).const_mul (av - 1)).const_add 1) (by positivity)
  rw [hder.deriv]
  ring

/-- The absorption factor av·Rv/(Rv + 1) minus 1 equals ((av − 1)·Rv − 1)/(Rv + 1). -/
theorem absorption_factor_minus_one_in_terms_of_reflux (av Rv : ℝ) (hav : 0 < av) (hRv : 0 < Rv) :
    av * Rv / (Rv + 1) - 1 = ((av - 1) * Rv - 1) / (Rv + 1) := by
  field_simp
  ring

/-- Written in terms of the reflux ratio, the expression (1 − rv)/(1 − A) for the rejection ceiling equals 1/(1 − (av − 1)·Rv). -/
theorem rejection_ceiling_in_terms_of_reflux (av Rv : ℝ) (hav : 0 < av) (hRv : 0 < Rv) (hne : 1 - av * Rv / (Rv + 1) ≠ 0)
    (hne1 : 1 - (av - 1) * Rv ≠ 0) :
    (1 - Rv / (Rv + 1)) / (1 - av * Rv / (Rv + 1)) = 1 / (1 - (av - 1) * Rv) := by
  field_simp
  ring

/-- At the threshold reflux ratio 1/(av − 1), the vapour flow per unit distillate flow, which is the reflux ratio plus 1, equals av/(av − 1). -/
theorem vapour_to_distillate_ratio_at_threshold_reflux (av : ℝ) (hav : 0 < av) (hne : av - 1 ≠ 0) :
    1 / (av - 1) + 1 = av / (av - 1) := by
  field_simp
  ring

/-- At the minimum reflux ratio Rv = (1 − 1/(1 + Sv))/(av − 1), the rejection ceiling 1/(1 − (av − 1)·Rv) equals the required rejection 1 + Sv. -/
theorem ceiling_at_minimum_reflux_equals_required_rejection (av Sv : ℝ) (hav : 0 < av) (hSv : 0 < Sv)
    (hne : 1 - (av - 1) * ((1 - 1 / (1 + Sv)) / (av - 1)) ≠ 0) (hne1 : av - 1 ≠ 0) :
    1 / (1 - (av - 1) * ((1 - 1 / (1 + Sv)) / (av - 1))) = 1 + Sv := by
  field_simp
  ring

/-- With the full equilibrium relation for the liquid fraction x, the impurity fraction rv·x + (1 − rv)·xv of the vapour entering a stage from below equals ((av·rv + (1 − rv)·xv·(av − 1))·yv + (1 − rv)·xv)/((av − 1)·yv + 1). -/
theorem full_equilibrium_stage_step_is_linear_fractional (av rv yv xv : ℝ) (hav : 0 < av) (hrv : 0 < rv) (hyv : 0 < yv) (hxv : 0 < xv)
    (hne : 1 + (av - 1) * yv ≠ 0) (hne1 : (av - 1) * yv + 1 ≠ 0) :
    rv * av * yv / (1 + (av - 1) * yv) + (1 - rv) * xv = ((av * rv + (1 - rv) * xv * (av - 1)) * yv + (1 - rv) * xv) / ((av - 1) * yv + 1) := by
  grind

/-- With the effective volatility ratio a′ = av/(1 + (av − 1)·yv) at inlet impurity fraction yv, the threshold expression 1/(a′ − 1) equals (1 + (av − 1)·yv)/((av − 1)·(1 − yv)). -/
theorem threshold_reflux_expression_at_finite_concentration (av yv : ℝ) (hav : 0 < av) (hyv : 0 < yv) (hne : av / (1 + (av - 1) * yv) - 1 ≠ 0)
    (hne1 : 1 + (av - 1) * yv ≠ 0) (hne2 : (av - 1) * (1 - yv) ≠ 0) :
    1 / (av / (1 + (av - 1) * yv) - 1) = (1 + (av - 1) * yv) / ((av - 1) * (1 - yv)) := by
  field_simp
  ring

end RejectionOfAHeavyTraceImpurity
